import Mathlib

/-!
# Plastic flow of a thin solder disc pulled between two pads

A flat solder disc of radius ra and thickness th joins two rigid, parallel pads that are pulled straight apart. The solder is rigid and perfectly plastic under the von Mises condition, with tensile yield stress ss and shear yield stress ks = ss/√3. It slides inward along both pads against a shear traction fm·ks, where fm is at most 1. The rim is free of traction, and tension is positive. At distance rr from the axis, sr is the radial stress averaged through the thickness.

The estimated force for plastic flow is π·ra²·ss·(1 + qs), the sum of a body term (the 1) and a pad term (qs). The ratio of pad term to body term is qs = 2·fm·ra/(3·√3·th), also written qq. A change of the joint multiplies the body term by bb and the pad term by ff.
-/

open Real

namespace PlasticFlowOfAThinSolder

/-- The radial stress 2·fm·ks·(ra − rr)/th satisfies the radial force balance of the disc, with the hoop stress equal to the radial stress. -/
theorem radial_stress_satisfies_force_balance (ra th rr ks fm sr : ℝ) (hra : 0 < ra) (hth : 0 < th) (hrr : 0 < rr) (hks : 0 < ks)
    (hfm : 0 < fm) (esr : sr = 2 * fm * ks * (ra - rr) / th) :
    th * deriv (fun rr ↦ rr * (2 * fm * ks * (ra - rr) / th)) rr - th * sr + 2 * fm * ks * rr = 0 := by
  subst esr
  have hder : HasDerivAt (fun rr ↦ rr * (2 * fm * ks * (ra - rr) / th)) _ rr :=
    (hasDerivAt_id' _).fun_mul ((((hasDerivAt_id' _).const_sub ra).const_mul (2 * fm * ks)).div_const th)
  rw [hder.deriv]
  field_simp
  ring

/-- The average of the factors bb and ff, weighted by the body and pad shares of the force, equals (bb + qq·ff)/(1 + qq). -/
theorem force_ratio_eq_weighted_average (qq bb ff : ℝ) (hqq : 0 < qq) (hbb : 0 < bb) (hff : 0 < ff) :
    (1 - qq / (1 + qq)) * bb + qq / (1 + qq) * ff = (bb + qq * ff) / (1 + qq) := by
  field_simp
  ring

/-- At fixed radius, yield stress and fm, the derivative of the logarithm of the force with respect to th, multiplied by th, is −qs/(1 + qs). -/
theorem log_derivative_of_force_wrt_thickness (ra th ss fm qs : ℝ) (hra : 0 < ra) (hth : 0 < th) (hss : 0 < ss) (hfm : 0 < fm)
    (eqs : qs = 2 * fm * ra / (3 * √3 * th)) :
    th * deriv (fun th ↦ log (π * ra ^ 2 * ss * (1 + 2 * fm * ra / (3 * √3 * th)))) th = (-qs) / (1 + qs) := by
  subst eqs
  have hder : HasDerivAt (fun th ↦ log (π * ra ^ 2 * ss * (1 + 2 * fm * ra / (3 * √3 * th)))) _ th :=
    ((((hasDerivAt_const _ (2 * fm * ra)).fun_div ((hasDerivAt_id' _).const_mul (3 * √3)) (by positivity)).const_add 1).const_mul (π * ra ^ 2 * ss)).log (by positivity)
  rw [hder.deriv]
  field_simp
  ring

/-- The pad share of the axial stress at the centre, 3·qq/(1 + 3·qq), minus the pad share of the mean axial stress, qq/(1 + qq), is 2·qq/((1 + qq)·(1 + 3·qq)). -/
theorem central_pad_share_sub_mean_pad_share (qq : ℝ) (hqq : 0 < qq) :
    3 * qq / (1 + 3 * qq) - qq / (1 + qq) = 2 * qq / ((1 + qq) * (1 + 3 * qq)) := by
  field_simp
  ring

/-- In units of the tensile yield stress, radial and hoop stresses of 3·qq and an axial stress of 1 + 3·qq at the centre have the mean 3·qq + 1/3. -/
theorem hydrostatic_stress_at_centre (qq : ℝ) (hqq : 0 < qq) :
    (3 * qq + 3 * qq + 1 + 3 * qq) / 3 = 3 * qq + 1 / 3 := by
  ring

end PlasticFlowOfAThinSolder
